import Mathlib

/-!
# Composition pulling in coherent InGaN films inferred from two substrates

A coherent InₓGa₁₋ₓN film grows on a rigid substrate in equilibrium with a vapour. Its molar strain energy is B(x − xₛ)², where xₛ is the composition lattice-matched to the substrate. The premise is the linearised law x = X − fs·(X − xₛ). Here X is the relaxed alloy's composition in the same vapour, fs = 2B/(g″ + 2B) is the pulling factor, and g″ is the second composition derivative of the unstrained molar free energy at X.

Two films grow at the same temperature in the same vapour: one of composition a on GaN (xₛ = 0), and one of composition b on a relaxed InGaN template (xₛ = t). The indium fractions a, b and t are positive. For independent errors in them with common standard deviation σ, an estimate's first-order variance is σ² times the sum of its squared partial derivatives.
-/

open Real

namespace CompositionPullingInCoherentInganFilms

/-- With fs = (b − a)/t ≠ 1 and X = a/(1 − fs), the linear law gives the film composition a on the GaN substrate. -/
theorem inversion_satisfies_linear_law_on_gan (a b t fs X : ℝ) (ha : 0 < a) (hb : 0 < b) (ht : 0 < t) (hne : 1 - fs ≠ 0)
    (efs : fs = (b - a) / t) (eX : X = a / (1 - fs)) :
    X - fs * X = a := by
  subst eX efs
  grind

/-- With fs = (b − a)/t ≠ 1 and X = a/(1 − fs), the linear law gives the film composition b on the template of composition t. -/
theorem inversion_satisfies_linear_law_on_template (a b t fs X : ℝ) (ha : 0 < a) (hb : 0 < b) (ht : 0 < t) (hne : 1 - fs ≠ 0)
    (efs : fs = (b - a) / t) (eX : X = a / (1 - fs)) :
    X - fs * (X - t) = b := by
  subst eX efs
  grind

/-- For t − b + a ≠ 0, the squared partial derivatives of the inferred relaxed composition X = a/(1 − (b − a)/t) with respect to a, b and t sum to [t²(t − b)² + t²a² + a²(b − a)²]/(t − b + a)⁴. -/
theorem relaxed_composition_sum_of_squared_sensitivities (a b t : ℝ) (ha : 0 < a) (hb : 0 < b) (ht : 0 < t) (hne : 1 - (b - a) / t ≠ 0)
    (hne1 : (t - b + a) ^ 4 ≠ 0) :
    (deriv (fun a ↦ a / (1 - (b - a) / t)) a) ^ 2 + (deriv (fun b ↦ a / (1 - (b - a) / t)) b) ^ 2 + (deriv (fun t ↦ a / (1 - (b - a) / t)) t) ^ 2 = (t ^ 2 * (t - b) ^ 2 + t ^ 2 * a ^ 2 + a ^ 2 * (b - a) ^ 2) / (t - b + a) ^ 4 := by
  have hder1 : HasDerivAt (fun a ↦ a / (1 - (b - a) / t)) _ a :=
    (hasDerivAt_id' _).fun_div ((((hasDerivAt_id' _).const_sub b).div_const t).const_sub 1) hne
  have hder2 : HasDerivAt (fun b ↦ a / (1 - (b - a) / t)) _ b :=
    (hasDerivAt_const _ a).fun_div ((((hasDerivAt_id' _).sub_const a).div_const t).const_sub 1) hne
  have hder3 : HasDerivAt (fun t ↦ a / (1 - (b - a) / t)) _ t :=
    (hasDerivAt_const _ a).fun_div (((hasDerivAt_const _ (b - a)).fun_div (hasDerivAt_id' _) (by positivity)).const_sub 1) hne
  rw [hder1.deriv, hder2.deriv, hder3.deriv]
  field_simp
  ring

/-- For b ≠ a and fs = (b − a)/t, the squared partial derivatives of the inferred free-energy curvature in units of B, g″/B = 2(1 − fs)/fs, with respect to a, b and t sum to [4/(b − a)²]·(2/fs² + 1). -/
theorem scaled_free_energy_curvature_sum_of_squared_sensitivities (a b t fs : ℝ) (ha : 0 < a) (hb : 0 < b) (ht : 0 < t) (hne : (b - a) / t ≠ 0)
    (hne1 : (b - a) ^ 2 ≠ 0) (hne2 : fs ^ 2 ≠ 0) (efs : fs = (b - a) / t) :
    (deriv (fun a ↦ 2 * (1 - (b - a) / t) / ((b - a) / t)) a) ^ 2 + (deriv (fun b ↦ 2 * (1 - (b - a) / t) / ((b - a) / t)) b) ^ 2 + (deriv (fun t ↦ 2 * (1 - (b - a) / t) / ((b - a) / t)) t) ^ 2 = 4 / (b - a) ^ 2 * (2 / fs ^ 2 + 1) := by
  subst efs
  have hder1 : HasDerivAt (fun a ↦ 2 * (1 - (b - a) / t) / ((b - a) / t)) _ a :=
    (((((hasDerivAt_id' _).const_sub b).div_const t).const_sub 1).const_mul 2).fun_div (((hasDerivAt_id' _).const_sub b).div_const t) hne
  have hder2 : HasDerivAt (fun b ↦ 2 * (1 - (b - a) / t) / ((b - a) / t)) _ b :=
    (((((hasDerivAt_id' _).sub_const a).div_const t).const_sub 1).const_mul 2).fun_div (((hasDerivAt_id' _).sub_const a).div_const t) hne
  have hder3 : HasDerivAt (fun t ↦ 2 * (1 - (b - a) / t) / ((b - a) / t)) _ t :=
    ((((hasDerivAt_const _ (b - a)).fun_div (hasDerivAt_id' _) (by positivity)).const_sub 1).const_mul 2).fun_div ((hasDerivAt_const _ (b - a)).fun_div (hasDerivAt_id' _) (by positivity)) hne
  rw [hder1.deriv, hder2.deriv, hder3.deriv]
  grind

end CompositionPullingInCoherentInganFilms
